# Raising a site energy never raises that site's population in a non-interacting ground state with fixed electron number

Take a tight-binding molecule with one orbital per atom. Raise the energy of one of these orbitals, and the electrons can rearrange over all the sites, with hopping paths that may interfere. Could that rearrangement leave a larger electron population on the very atom whose energy went up?

```lean
import Mathlib

open Matrix

namespace PopulationResponse

noncomputable section

/-- An `n`-electron determinant, given by its one-particle density matrix:
a Hermitian projector of trace `n`. -/
def IsDensity {ι : Type*} [Fintype ι] (n : ℕ) (P : Matrix ι ι ℂ) : Prop :=
  P.IsHermitian ∧ P * P = P ∧ P.trace = (n : ℂ)

/-- The energy of the density matrix `P` under the one-particle Hamiltonian `H`,
the real part of `tr (P H)`. -/
def energy {ι : Type*} [Fintype ι] (H P : Matrix ι ι ℂ) : ℝ := (P * H).trace.re

/-- `P` is an `n`-electron ground state of `H`: it has the lowest energy among all
`n`-electron projectors. -/
def IsGround {ι : Type*} [Fintype ι] (n : ℕ) (H P : Matrix ι ι ℂ) : Prop :=
  IsDensity n P ∧ ∀ Q, IsDensity n Q → energy H P ≤ energy H Q

/-- The population of site `m`, the diagonal element of the density matrix. -/
def population {ι : Type*} (P : Matrix ι ι ℂ) (m : ι) : ℝ := (P m m).re

/-- The diagonal perturbation that shifts the energy of each site `m` by `v m`. -/
def siteField {ι : Type*} [DecidableEq ι] (v : ι → ℝ) : Matrix ι ι ℂ :=
  Matrix.diagonal (fun m => (v m : ℂ))

/-- For a Hermitian Hamiltonian and a Hermitian density matrix, `tr (P H)` is real and
equals the energy. -/
theorem energy_eq_trace {ι : Type*} [Fintype ι] {H P : Matrix ι ι ℂ}
    (hH : H.IsHermitian) (hP : P.IsHermitian) : (energy H P : ℂ) = (P * H).trace := by
  apply Complex.conj_eq_iff_re.mp
  change star (P * H).trace = (P * H).trace
  rw [← Matrix.trace_conjTranspose, Matrix.conjTranspose_mul, hH.eq, hP.eq,
    Matrix.trace_mul_comm]

variable {ι : Type*} [Fintype ι] [DecidableEq ι]

/-- A site field changes the energy of a fixed density matrix by the sum of the site shifts
weighted with the populations. -/
theorem energy_add_siteField (H P : Matrix ι ι ℂ) (v : ι → ℝ) :
    energy (H + siteField v) P = energy H P + ∑ m, v m * population P m := by
  have h : (P * siteField v).trace.re = ∑ m, v m * population P m := by
    simp only [siteField, Matrix.trace, Matrix.diag_apply, Matrix.mul_diagonal, Complex.re_sum]
    refine Finset.sum_congr rfl fun m _ => ?_
    simp [population, mul_comm]
  unfold energy
  rw [mul_add, Matrix.trace_add, Complex.add_re, h]

/-- The change of the ground-state energy lies between the first-order estimates made with
the new and with the old populations. -/
theorem energy_change_bracket {n : ℕ} {H P P' : Matrix ι ι ℂ} {v : ι → ℝ}
    (hP : IsGround n H P) (hP' : IsGround n (H + siteField v) P') :
    ∑ m, v m * population P' m ≤ energy (H + siteField v) P' - energy H P ∧
      energy (H + siteField v) P' - energy H P ≤ ∑ m, v m * population P m := by
  -- each ground state serves as a trial state for the other Hamiltonian
  have h1 := hP.2 P' hP'.1
  have h2 := hP'.2 P hP.1
  have e1 := energy_add_siteField H P v
  have e2 := energy_add_siteField H P' v
  constructor <;> linarith

/-- Populations respond against the applied site field: the population changes, weighted with
the site shifts, sum to a value that is never positive. -/
theorem population_response_nonpos {n : ℕ} {H P P' : Matrix ι ι ℂ} {v : ι → ℝ}
    (hP : IsGround n H P) (hP' : IsGround n (H + siteField v) P') :
    ∑ m, v m * (population P' m - population P m) ≤ 0 := by
  have h := energy_change_bracket hP hP'
  simp only [mul_sub, Finset.sum_sub_distrib]
  linarith [h.1, h.2]

/-- The weighted response vanishes exactly when each of the two projectors is also a ground
state of the other Hamiltonian. -/
theorem population_response_eq_zero_iff {n : ℕ} {H P P' : Matrix ι ι ℂ} {v : ι → ℝ}
    (hP : IsGround n H P) (hP' : IsGround n (H + siteField v) P') :
    ∑ m, v m * (population P' m - population P m) = 0 ↔
      IsGround n H P' ∧ IsGround n (H + siteField v) P := by
  have h1 := hP.2 P' hP'.1
  have h2 := hP'.2 P hP.1
  have e1 := energy_add_siteField H P v
  have e2 := energy_add_siteField H P' v
  simp only [mul_sub, Finset.sum_sub_distrib]
  constructor
  · intro h
    -- both variational inequalities must be equalities
    refine ⟨⟨hP'.1, fun Q hQ => ?_⟩, ⟨hP.1, fun Q hQ => ?_⟩⟩
    · have h3 := hP.2 Q hQ
      linarith
    · have h3 := hP'.2 Q hQ
      linarith
  · rintro ⟨g1, g2⟩
    have h3 := g1.2 P hP.1
    have h4 := g2.2 P' hP'.1
    linarith

/-- When the energy of one site is swept upwards, the ground-state population of that site
never increases, whichever ground state is chosen at each value. -/
theorem population_antitone {n : ℕ} {H : Matrix ι ι ℂ} {m : ι} {P : ℝ → Matrix ι ι ℂ}
    (hP : ∀ t, IsGround n (H + siteField (Pi.single m t : ι → ℝ)) (P t)) :
    Antitone fun t => population (P t) m := by
  have hs : ∀ (t : ℝ) (Q : Matrix ι ι ℂ),
      energy (H + siteField (Pi.single m t : ι → ℝ)) Q = energy H Q + t * population Q m := by
    intro t Q
    rw [energy_add_siteField]
    simp [Pi.single_apply]
  intro s t hst
  change population (P t) m ≤ population (P s) m
  rcases hst.eq_or_lt with rfl | hlt
  · exact le_rfl
  have h1 := (hP s).2 (P t) (hP t).1
  have h2 := (hP t).2 (P s) (hP s).1
  rw [hs, hs] at h1 h2
  -- adding the two inequalities leaves (t - s) times the population change
  by_contra hcon
  have h3 := mul_pos (sub_pos.mpr hlt) (sub_pos.mpr (not_le.mp hcon))
  nlinarith

/-- The two-site Hamiltonian with equal site energies and hopping `-1`. -/
def dimer : Matrix (Fin 2) (Fin 2) ℂ := !![0, -1; -1, 0]

/-- The real symmetric two-site matrix with diagonal entries `a`, `d` and off-diagonal entry `b`. -/
def twoSite (a b d : ℝ) : Matrix (Fin 2) (Fin 2) ℂ := !![(a : ℂ), (b : ℂ); (b : ℂ), (d : ℂ)]

/-- In a two-site projector the squares of the first site's population and of the real part of the
coherence add up to at most that population, and the two off-diagonal elements have equal real
parts. -/
theorem two_site_bound {n : ℕ} {Q : Matrix (Fin 2) (Fin 2) ℂ} (hQ : IsDensity n Q) :
    (Q 0 0).re ^ 2 + (Q 0 1).re ^ 2 ≤ (Q 0 0).re ∧ (Q 1 0).re = (Q 0 1).re := by
  have hr : (Q 1 0).re = (Q 0 1).re := (congrArg Complex.re (hQ.1.apply 1 0)).symm
  have hi : (Q 1 0).im = -(Q 0 1).im := (congrArg Complex.im (hQ.1.apply 1 0)).symm
  have h0 : -(Q 0 0).im = (Q 0 0).im := congrArg Complex.im (hQ.1.apply 0 0)
  have h0' : (Q 0 0).im = 0 := by linarith
  have h : ((Q * Q) 0 0).re = (Q 0 0).re := by rw [hQ.2.1]
  rw [Matrix.mul_apply, Fin.sum_univ_two, Complex.add_re, Complex.mul_re, Complex.mul_re,
    hr, hi, h0'] at h
  exact ⟨by nlinarith [sq_nonneg (Q 0 1).im], hr⟩

/-- One electron on the dimer: raising the energy of site `0` by `3/2` lowers its ground-state
population from `1/2` to `1/5`. -/
theorem population_response_witness :
    IsGround 1 dimer (twoSite (1/2) (1/2) (1/2)) ∧
    IsGround 1 (dimer + siteField ![3/2, 0]) (twoSite (1/5) (2/5) (4/5)) ∧
    population (twoSite (1/2) (1/2) (1/2)) 0 = 1/2 ∧
    population (twoSite (1/5) (2/5) (4/5)) 0 = 1/5 := by
  have dens : ∀ a b d : ℝ, a * a + b * b = a → a * b + b * d = b → b * b + d * d = d →
      a + d = 1 → IsDensity 1 (twoSite a b d) := by
    intro a b d h1 h2 h3 h4
    have c1 : (a : ℂ) * a + b * b = a := by exact_mod_cast h1
    have c2 : (a : ℂ) * b + b * d = b := by exact_mod_cast h2
    have c2' : (b : ℂ) * a + d * b = b := by linear_combination c2
    have c3 : (b : ℂ) * b + d * d = d := by exact_mod_cast h3
    have c4 : (a : ℂ) + d = 1 := by exact_mod_cast h4
    refine ⟨?_, ?_, ?_⟩
    · ext i j
      fin_cases i <;> fin_cases j <;> simp [twoSite, Matrix.conjTranspose_apply]
    · rw [twoSite, Matrix.mul_fin_two, c1, c2, c2', c3]
    · simpa [twoSite, Matrix.trace_fin_two] using c4
  have en : ∀ Q, energy dimer Q = -((Q 0 1).re + (Q 1 0).re) := by
    intro Q
    simp [energy, dimer, Matrix.trace_fin_two, Matrix.mul_apply, Fin.sum_univ_two]
    ring
  refine ⟨⟨dens _ _ _ (by norm_num) (by norm_num) (by norm_num) (by norm_num), ?_⟩,
    ⟨dens _ _ _ (by norm_num) (by norm_num) (by norm_num) (by norm_num), ?_⟩, rfl, rfl⟩
  · intro Q hQ
    obtain ⟨h1, h2⟩ := two_site_bound hQ
    simp only [en]
    change -((1/2 : ℝ) + 1/2) ≤ -((Q 0 1).re + (Q 1 0).re)
    nlinarith [sq_nonneg ((Q 0 0).re - 1/2), sq_nonneg ((Q 0 1).re - 1/2)]
  · intro Q hQ
    obtain ⟨h1, h2⟩ := two_site_bound hQ
    simp only [energy_add_siteField, en, Fin.sum_univ_two]
    change -((2/5 : ℝ) + 2/5) + (3/2 * (1/5) + 0 * (4/5)) ≤
      -((Q 0 1).re + (Q 1 0).re) + (3/2 * (Q 0 0).re + 0 * (Q 1 1).re)
    nlinarith [sq_nonneg ((Q 0 0).re - 1/5), sq_nonneg ((Q 0 1).re - 2/5)]

end

end PopulationResponse
```

```lean
#print axioms PopulationResponse.energy_eq_trace
-- 'PopulationResponse.energy_eq_trace' depends on axioms: [propext, Classical.choice, Quot.sound]
#print axioms PopulationResponse.population_response_nonpos
-- 'PopulationResponse.population_response_nonpos' depends on axioms: [propext, Classical.choice, Quot.sound]
#print axioms PopulationResponse.population_response_eq_zero_iff
-- 'PopulationResponse.population_response_eq_zero_iff' depends on axioms: [propext, Classical.choice, Quot.sound]
#print axioms PopulationResponse.population_antitone
-- 'PopulationResponse.population_antitone' depends on axioms: [propext, Classical.choice, Quot.sound]
```

## Determinants, energies and populations

The sites form a finite set `ι` and stand for orthonormal orbitals. An \(n\)-electron determinant is represented by its one-particle density matrix \(P\), and `IsDensity n P` says that \(P\) is Hermitian, \(P^2=P\) and \(\operatorname{tr}P=n\). Each site holds at most one electron, so spin, if wanted, must be part of the site label. The population is \(p_m=\operatorname{Re}P_{mm}\), and the energy is

\[
E_H(P)=\operatorname{Re}\operatorname{tr}(PH).
\]

For Hermitian \(H\), the physical case, `energy_eq_trace` shows that the trace is already real. The inequalities themselves do not need this hypothesis.

`IsGround n H P` says that \(P\) has the lowest energy among all \(n\)-electron projectors. It requires neither a gap nor a unique minimiser. The perturbation `siteField v` is \(V=\operatorname{diag}(v)\) with real shifts \(v_m\).

The main theorem, `population_response_nonpos`, takes a ground state \(P\) of \(H\) and a ground state \(P'\) of \(H+V\), with populations \(p_m\) and \(p'_m\), and concludes

\[
\sum_m v_m(p'_m-p_m)\le 0 .
\]

When several sites are shifted, only this weighted sum is controlled, not each population separately. If the shifted sites all rise by the same amount, as the two spin labels of one raised atom do, the inequality says that their total population cannot rise. The electron number is the same before and after, and \(H\) does not depend on the density. Self-consistent mean-field response, interacting electrons, fractional occupations and overlapping orbitals are not covered. For tight-binding ground-state calculations with orthonormal orbitals, integer occupations and a fixed electron number, where the Hamiltonian changes only by the imposed site shifts, the result gives a sign test for the computed changes of electron population.

## Two trial states give the sign

Since \((PV)_{mm}=P_{mm}v_m\), the field adds a simple term to the energy of any fixed \(P\), as `energy_add_siteField` states:

\[
E_{H+V}(P)=E_H(P)+\sum_m v_mp_m .
\]

Now use each ground state as a trial state for the other Hamiltonian:

\[
E_H(P)\le E_H(P'),\qquad E_{H+V}(P')\le E_{H+V}(P).
\]

Let \(\Delta=E_{H+V}(P')-E_H(P)\). The first inequality gives \(\Delta\ge\sum_m v_mp'_m\), and the second gives \(\Delta\le\sum_m v_mp_m\). This is `energy_change_bracket`, where `h1` and `h2` are the two variational inequalities and `linarith` combines them with the energy formula. Comparing the two ends of the bracket proves the main inequality.

The case of equality follows from writing the response as two non-negative energy excesses:

\[
-\sum_m v_m(p'_m-p_m)=[E_H(P')-E_H(P)]+[E_{H+V}(P)-E_{H+V}(P')].
\]

The sum vanishes exactly when both brackets do, that is, when each projector is also a ground state of the other Hamiltonian. This is `population_response_eq_zero_iff`.

## Sweeping one site energy

In `population_antitone`, `Pi.single m t` shifts site \(m\) alone by \(t\), and \(P(t)\) is any choice of ground state at each \(t\). Write \(p_m(t)\) for its population on site \(m\). For \(s<t\), the variational inequalities are

\[
\begin{aligned}
E_H(P(s))+s\,p_m(s)&\le E_H(P(t))+s\,p_m(t),\\
E_H(P(t))+t\,p_m(t)&\le E_H(P(s))+t\,p_m(s).
\end{aligned}
\]

Adding them cancels the \(E_H\) terms and leaves \((t-s)(p_m(t)-p_m(s))\le0\). As \(t-s>0\), the population cannot have risen. Lean supposes that it did, which makes this product positive, and `nlinarith` finds the contradiction.

## A dimer that loses electron population on the raised site

With one electron, equal site energies and hopping \(-1\), raising site 0 by \(3/2\) lowers its population from \(1/2\) to \(1/5\). The helper `dens` checks that both proposed matrices are projectors of trace one.

To show that they are minimal, take any competing projector \(Q\) and set \(q=\operatorname{Re}Q_{00}\), \(x=\operatorname{Re}Q_{01}\). The diagonal entry of \(Q^2=Q\) reads \(q=q^2+|Q_{01}|^2\), so \(q^2+x^2\le q\), which is `two_site_bound`. Before the shift the energy is \(-2x\), and

\[
0\le(q-\tfrac12)^2+(x-\tfrac12)^2\le\tfrac12-x
\]

gives \(-2x\ge-1\), the energy of the first matrix. After the shift the energy is \(-2x+\tfrac32q\), and

\[
0\le(q-\tfrac15)^2+(x-\tfrac25)^2\le\tfrac35q-\tfrac45x+\tfrac15
\]

gives \(-2x+\tfrac32q\ge-\tfrac12\), the energy of the second. The proof passes these same squares to `nlinarith`.
